import Mathlib

/-!
# Tunnelling in a quartic double well: fluctuation determinant and biased two-level system

A particle of mass m tunnels in V(x) = V₀(x²/a² − 1)², with small-oscillation frequency ω. About the instanton x = a·tanh u, where u = ω(τ − τ₀)/2, τ is imaginary time and τ₀ the centre, the fluctuation operator shifted by λ > 0 annihilates exp(k·u)·(3 tanh²u − 3k·tanh u + k² − 1). Here k = 2√(1 + λ/ω²). The ratio of the bracket's limits at u → +∞ and u → −∞ gives this operator's determinant relative to that of the equally shifted harmonic operator.

For inequivalent wells, es is the energy of the right-localised state minus that of the left-localised state, and ds is the full tunnel splitting without bias. Both are assumed small compared with ħω. The two lowest levels, measured from their mean, are then ±√(es² + ds²)/2.
-/

open Real

namespace TunnellingInAQuarticDoubleWell

/-- For k > 0 and a nonzero denominator, the bracket 3t² − 3kt + k² − 1 at t = 1 divided by its value at t = −1 equals (k − 1)(k − 2)/((k + 1)(k + 2)). The values t = ±1 are the limits of tanh u on the two sides of the instanton. -/
theorem fluctuation_bracket_limit_ratio_factorises (k : ℝ) (hk : 0 < k) (hne : 3 * (-1) ^ 2 - 3 * k * (-1) + k ^ 2 - 1 ≠ 0) :
    (3 * 1 ^ 2 - 3 * k * 1 + k ^ 2 - 1) / (3 * (-1) ^ 2 - 3 * k * (-1) + k ^ 2 - 1) = (k - 1) * (k - 2) / ((k + 1) * (k + 2)) := by
  ring

/-- For positive asymmetry es and tunnel splitting ds, one half plus the derivative of the lower level −√(es² + ds²)/2 with respect to es, at fixed ds, equals (1 − es/√(es² + ds²))/2. This is the expression for the probability of finding the ground state in the upper well. -/
theorem half_plus_lower_level_derivative_eq_upper_well_weight (es ds : ℝ) (hes : 0 < es) (hds : 0 < ds) :
    1 / 2 + deriv (fun es ↦ (-√(es ^ 2 + ds ^ 2)) / 2) es = (1 - es / √(es ^ 2 + ds ^ 2)) / 2 := by
  have hder : HasDerivAt (fun es ↦ (-√(es ^ 2 + ds ^ 2)) / 2) _ es :=
    ((((hasDerivAt_id' _).fun_pow 2).add_const (ds ^ 2)).sqrt (by positivity)).fun_neg.div_const 2
  rw [hder.deriv]
  ring

end TunnellingInAQuarticDoubleWell
